import Mathlib

/-!
# Ru adatoms and islands on graphite: a conserved quantity of the nucleation rate equations

In atomic layer deposition of Ru on graphite, each pulse instantly supplies mobile adatoms. Between pulses these pair up into new islands or join existing ones, without desorption. Dimers and larger islands are stable, immobile and pointlike, and do not coalesce. With equal, constant capture numbers σ and diffusion coefficient D, the mean-field densities n of adatoms and N of islands are assumed to obey

dN/dt = σDn², dn/dt = −2σDn² − σDnN.

In the theorems, nn is n, NN is N and KK is the product σD, all positive. Ndot and ndot are real numbers standing for the time derivatives dN/dt and dn/dt, and the two rate equations enter as hypotheses. The combined density of adatoms and islands is u = n + N, written nn + NN, and log is the natural logarithm.
-/

open Real

namespace RuAdatomsAndIslandsOnGraphite

/-- Under the rate equations, the rate of change of the island density N divided by the rate of change of the combined density u = n + N, taken to be nonzero, equals N/u − 1. -/
theorem island_rate_over_combined_density_rate (nn NN KK Ndot ndot : ℝ) (hnn : 0 < nn) (hNN : 0 < NN) (hKK : 0 < KK)
    (hne : Ndot + ndot ≠ 0) (eNdot : Ndot = KK * nn ^ 2)
    (endot : ndot = (-2) * KK * nn ^ 2 - KK * nn * NN) :
    Ndot / (Ndot + ndot) = NN / (nn + NN) - 1 := by
  subst endot eNdot
  grind

/-- Under the rate equations, the rate of change of N/(n + N) + ln(n + N) given by the chain rule vanishes: its partial derivative with respect to n times dn/dt, plus its partial derivative with respect to N times dN/dt, is zero. -/
theorem nucleation_invariant_has_zero_rate_of_change (nn NN KK Ndot ndot : ℝ) (hnn : 0 < nn) (hNN : 0 < NN) (hKK : 0 < KK)
    (eNdot : Ndot = KK * nn ^ 2) (endot : ndot = (-2) * KK * nn ^ 2 - KK * nn * NN) :
    deriv (fun nn ↦ NN / (nn + NN) + log (nn + NN)) nn * ndot + deriv (fun NN ↦ NN / (nn + NN) + log (nn + NN)) NN * Ndot = 0 := by
  subst endot eNdot
  have hder1 : HasDerivAt (fun nn ↦ NN / (nn + NN) + log (nn + NN)) _ nn :=
    ((hasDerivAt_const _ NN).fun_div ((hasDerivAt_id' _).add_const NN) (by positivity)).fun_add (((hasDerivAt_id' _).add_const NN).log (by positivity))
  have hder2 : HasDerivAt (fun NN ↦ NN / (nn + NN) + log (nn + NN)) _ NN :=
    ((hasDerivAt_id' _).fun_div ((hasDerivAt_id' _).const_add nn) (by positivity)).fun_add (((hasDerivAt_id' _).const_add nn).log (by positivity))
  rw [hder1.deriv, hder2.deriv]
  field_simp
  ring

end RuAdatomsAndIslandsOnGraphite
